import Mathlib

/-!
# Capacitance reduction by an air gap inside a lined spacer

A gate and a contact, both ideal conductors, face each other across a spacer of thickness t and relative permittivity k. Fields are static, the media are linear, isotropic and without free charge, and no flux leaves sideways. A planar air gap (relative permittivity 1) parallel to the faces replaces a fraction f of the thickness, leaving a liner on each face. Covering the whole area, it multiplies the solid spacer's capacitance C₀ by rs = 1/(1+f(k−1)). If it covers only a fraction g of the area, the ratio C/C₀ lies between the lower limit rms = 1−g+g·rs and the upper limit rps = 1/(1−f+fk/(g+(1−g)k)). These formulas are taken as given, and denominators are assumed nonzero. The length b is the minimum thickness of each single liner, and cp is a parallel capacitance, unaffected by the gap, divided by C₀.
-/

open Real

namespace CapacitanceReductionByAnAirGap

/-- The effective permittivity k·rs is the thickness-weighted harmonic mean of the permittivities of gap and liners: 1/(k·rs) = f + (1 − f)/k. -/
theorem effective_permittivity_is_harmonic_mean (k f rs : ℝ) (hk : 0 < k) (hf : 0 < f) (hne : 1 + f * (k - 1) ≠ 0) (hne1 : k * rs ≠ 0)
    (ers : rs = 1 / (1 + f * (k - 1))) :
    1 / (k * rs) = f + (1 - f) / k := by
  subst ers
  field_simp
  ring

/-- The gap fraction is recovered from the reduction factor as f = (1/rs − 1)/(k − 1). -/
theorem gap_fraction_from_reduction_factor (k f rs : ℝ) (hk : 0 < k) (hf : 0 < f) (hne : 1 + f * (k - 1) ≠ 0) (hne1 : k - 1 ≠ 0)
    (hne2 : rs ≠ 0) (ers : rs = 1 / (1 + f * (k - 1))) :
    (1 / rs - 1) / (k - 1) = f := by
  subst ers
  field_simp
  ring

/-- At f = 1/(k − 1), the formula for the reduction factor gives 1/2. -/
theorem gap_fraction_for_half_capacitance (k : ℝ) (hk : 0 < k) (hne : 1 + 1 / (k - 1) * (k - 1) ≠ 0) (hne1 : k - 1 ≠ 0) :
    1 / (1 + 1 / (k - 1) * (k - 1)) = 1 / 2 := by
  field_simp
  ring

/-- With both liners at thickness b, so that f = 1 − 2b/t, the reduction factor equals 1/(k − 2(k − 1)b/t). -/
theorem reduction_factor_at_minimum_liner_thickness (b t k : ℝ) (hb : 0 < b) (ht : 0 < t) (hk : 0 < k)
    (hne : 1 + (1 - 2 * b / t) * (k - 1) ≠ 0) (hne1 : k - 2 * (k - 1) * b / t ≠ 0) :
    1 / (1 + (1 - 2 * b / t) * (k - 1)) = 1 / (k - 2 * (k - 1) * b / t) := by
  ring

/-- The share f·k·rs of the voltage across the gap and the share (1 − f)·rs across the two liners add to 1. -/
theorem gap_and_liner_voltage_shares_sum_to_one (k f rs : ℝ) (hk : 0 < k) (hf : 0 < f) (hne : 1 + f * (k - 1) ≠ 0)
    (ers : rs = 1 / (1 + f * (k - 1))) :
    f * k * rs + (1 - f) * rs = 1 := by
  subst ers
  field_simp
  ring

/-- At fixed f, the logarithmic derivative ∂ln(k·rs)/∂ln k of the effective permittivity, to which the capacitance is proportional, equals (1 − f)·rs, the liners' share of the voltage. -/
theorem log_sensitivity_to_permittivity_eq_liner_voltage_share (k f rs : ℝ) (hk : 0 < k) (hf : 0 < f) (hne : 1 + f * (k - 1) ≠ 0) (hne1 : k * rs ≠ 0)
    (ers : rs = 1 / (1 + f * (k - 1))) :
    k * deriv (fun k ↦ k * (1 / (1 + f * (k - 1)))) k / (k * rs) = (1 - f) * rs := by
  subst ers
  have hder : HasDerivAt (fun k ↦ k * (1 / (1 + f * (k - 1)))) _ k :=
    (hasDerivAt_id' _).fun_mul ((hasDerivAt_const _ 1).fun_div ((((hasDerivAt_id' _).sub_const 1).const_mul f).const_add 1) hne)
  rw [hder.deriv]
  field_simp
  ring

/-- With a parallel capacitance, the ratio (rs + cp)/(1 + cp) of the total capacitances with and without the gap equals 1 − (1 − rs)/(1 + cp). The fractional reduction 1 − rs is thus scaled by 1/(1 + cp). -/
theorem total_reduction_with_parallel_capacitance (cp k f rs : ℝ) (hcp : 0 < cp) (hk : 0 < k) (hf : 0 < f) (hne : 1 + f * (k - 1) ≠ 0)
    (ers : rs = 1 / (1 + f * (k - 1))) :
    (rs + cp) / (1 + cp) = 1 - (1 - rs) / (1 + cp) := by
  subst ers
  field_simp
  ring

/-- For a gap over a fraction g of the area, the lower limit rms can be written as 1 − fg(k − 1)/(1 + f(k − 1)). -/
theorem partial_gap_lower_limit_closed_form (k f g rs rms : ℝ) (hk : 0 < k) (hf : 0 < f) (hg : 0 < g) (hne : 1 + f * (k - 1) ≠ 0)
    (ers : rs = 1 / (1 + f * (k - 1))) (erms : rms = 1 - g + g * rs) :
    rms = 1 - f * g * (k - 1) / (1 + f * (k - 1)) := by
  subst erms ers
  field_simp
  ring

/-- For a gap over a fraction g of the area, the upper limit rps can be written as 1 − fg(k − 1)/(k − g(1 − f)(k − 1)). -/
theorem partial_gap_upper_limit_closed_form (k f g rps : ℝ) (hk : 0 < k) (hf : 0 < f) (hg : 0 < g)
    (hne : 1 - f + f * k / (g + (1 - g) * k) ≠ 0) (hne1 : g + (1 - g) * k ≠ 0)
    (hne2 : k - g * (1 - f) * (k - 1) ≠ 0)
    (erps : rps = 1 / (1 - f + f * k / (g + (1 - g) * k))) :
    rps = 1 - f * g * (k - 1) / (k - g * (1 - f) * (k - 1)) := by
  subst erps
  grind

/-- The upper and lower limits differ by rps − rms = f(1 − f)g(1 − g)(k − 1)²·rs/(k − g(1 − f)(k − 1)). -/
theorem partial_gap_difference_of_limits (k f g rs rms rps : ℝ) (hk : 0 < k) (hf : 0 < f) (hg : 0 < g) (hne : 1 + f * (k - 1) ≠ 0)
    (hne1 : 1 - f + f * k / (g + (1 - g) * k) ≠ 0) (hne2 : g + (1 - g) * k ≠ 0)
    (hne3 : k - g * (1 - f) * (k - 1) ≠ 0) (ers : rs = 1 / (1 + f * (k - 1)))
    (erms : rms = 1 - g + g * rs) (erps : rps = 1 / (1 - f + f * k / (g + (1 - g) * k))) :
    rps - rms = f * (1 - f) * g * (1 - g) * (k - 1) ^ 2 * rs / (k - g * (1 - f) * (k - 1)) := by
  subst erps erms ers
  grind

/-- At g = 1, where the gap covers the whole area, the expression for the upper limit equals the reduction factor rs. -/
theorem upper_limit_at_full_coverage_eq_reduction_factor (k f rs : ℝ) (hk : 0 < k) (hf : 0 < f) (hne : 1 + f * (k - 1) ≠ 0)
    (hne1 : 1 - f + f * k / (1 + (1 - 1) * k) ≠ 0) (hne2 : 1 + (1 - 1) * k ≠ 0)
    (ers : rs = 1 / (1 + f * (k - 1))) :
    1 / (1 - f + f * k / (1 + (1 - 1) * k)) = rs := by
  subst ers
  ring

end CapacitanceReductionByAnAirGap
